import Mathlib

/-!
# Sequential fluorination of germanium: identities for the approach to the steady state

Fluorine atoms at constant flux etch germanium. Each of a fixed number of surface sites cycles through Ge, GeF, GeF₂, GeF₃ (states j = 0–3); GeF₄ leaves at once, uncovering bare Ge. Each step has a constant cross-section, independent of neighbours and history; nothing else occurs. The theorems are algebraic steps in showing that the surface composition approaches its steady state.

a0–a3 are the cross-sections, Sa is the sum of their reciprocals, and w0–w3 are the steady site fractions, wj = 1/(aj·Sa). The relative populations u0–u3, taken positive, are the instantaneous site fractions divided by the steady ones. ub is their unweighted mean, and ringsum is the sum of squared differences between cyclically adjacent uj. un is u3 expressed through the condition that the site fractions sum to one; um is the unweighted mean of u0, u1, u2, un.
-/

open Real

namespace SequentialFluorinationOfGermaniumIdentitiesFor

/-- The sum of squared differences of the relative populations round the four-state cycle equals twice the sum of their squares minus 2(u0 + u2)(u1 + u3). -/
theorem cyclic_squared_differences_expansion (u0 u1 u2 u3 ringsum : ℝ) (hu0 : 0 < u0) (hu1 : 0 < u1) (hu2 : 0 < u2) (hu3 : 0 < u3)
    (eringsum : ringsum = (u0 - u3) ^ 2 + (u1 - u0) ^ 2 + (u2 - u1) ^ 2 + (u3 - u2) ^ 2) :
    ringsum = 2 * (u0 ^ 2 + u1 ^ 2 + u2 ^ 2 + u3 ^ 2) - 2 * (u0 + u2) * (u1 + u3) := by
  subst eringsum
  ring

/-- The sum of squared differences of the relative populations round the cycle equals twice the sum of their squared deviations from their unweighted mean, plus half the square of the alternating sum u0 − u1 + u2 − u3. -/
theorem cyclic_squared_differences_eq_deviations_plus_alternating_term (u0 u1 u2 u3 ringsum ub : ℝ) (hu0 : 0 < u0) (hu1 : 0 < u1) (hu2 : 0 < u2) (hu3 : 0 < u3)
    (eringsum : ringsum = (u0 - u3) ^ 2 + (u1 - u0) ^ 2 + (u2 - u1) ^ 2 + (u3 - u2) ^ 2)
    (eub : ub = (u0 + u1 + u2 + u3) / 4) :
    ringsum = 2 * ((u0 - ub) ^ 2 + (u1 - ub) ^ 2 + (u2 - ub) ^ 2 + (u3 - ub) ^ 2) + (u0 - u1 + u2 - u3) ^ 2 / 2 := by
  subst eub eringsum
  ring

/-- When the site fractions sum to one, the sum of squared deviations of the relative populations from their unweighted mean um, weighted by the steady fractions, equals the same weighted sum of squared deviations from the steady value 1, plus (1 − um)². -/
theorem weighted_deviation_from_mean_eq_deviation_from_steady_state_plus_square (a0 a1 a2 a3 u0 u1 u2 Sa w0 w1 w2 w3 un um : ℝ) (ha0 : 0 < a0) (ha1 : 0 < a1)
    (ha2 : 0 < a2) (ha3 : 0 < a3) (hu0 : 0 < u0) (hu1 : 0 < u1) (hu2 : 0 < u2)
    (eSa : Sa = 1 / a0 + 1 / a1 + 1 / a2 + 1 / a3) (ew0 : w0 = 1 / (a0 * Sa))
    (ew1 : w1 = 1 / (a1 * Sa)) (ew2 : w2 = 1 / (a2 * Sa)) (ew3 : w3 = 1 / (a3 * Sa))
    (eun : un = (1 - w0 * u0 - w1 * u1 - w2 * u2) / w3) (eum : um = (u0 + u1 + u2 + un) / 4) :
    w0 * (u0 - um) ^ 2 + w1 * (u1 - um) ^ 2 + w2 * (u2 - um) ^ 2 + w3 * (un - um) ^ 2 = w0 * (u0 - 1) ^ 2 + w1 * (u1 - 1) ^ 2 + w2 * (u2 - 1) ^ 2 + w3 * (un - 1) ^ 2 + (1 - um) ^ 2 := by
  subst eum eun ew3 ew2 ew1 ew0 eSa
  field_simp
  ring

end SequentialFluorinationOfGermaniumIdentitiesFor
